import Mathlib

/-!
# Sensitivity coefficients for conductivity and surface resistance from laser melt thresholds

A square laser pulse, absorbed at the surface, heats a solid half-space with constant properties from the temperature T₀. The measured threshold fluence for melting, scaled to the pulse duration t, is bs·(Tₘ−T₀), where Tₘ is the melting temperature; its slope against T₀ is −bs. The thermal conductivity is then ksym = 4(1−Rs)²·gs²·bs²/(π·t·cc). Here Rs is the reflectivity, cc the heat capacity per volume, and gs the calibration factor (true fluence divided by reading).

A surface layer with thermal resistance r and no heat capacity is described by ε = (r·e/2)·√(π/t), where e is the thermal effusivity of the solid beneath. In this model ε = 2(Qs−2)/(4−Qs), where Qs is the threshold at duration 4t divided by that at duration t, at equal T₀.

The theorems give derivatives of these two expressions for first-order error propagation.
-/

open Real

namespace SensitivityCoefficientsForConductivityAndSurface

/-- With t, cc, bs and gs fixed, the derivative of the inferred conductivity with respect to the reflectivity Rs, divided by the conductivity, is −2/(1 − Rs). -/
theorem conductivity_log_derivative_wrt_reflectivity (t cc bs gs Rs ksym : ℝ) (ht : 0 < t) (hcc : 0 < cc) (hbs : 0 < bs) (hgs : 0 < gs)
    (hRs : 0 < Rs) (hne : ksym ≠ 0) (hne1 : 1 - Rs ≠ 0)
    (eksym : ksym = 4 * (1 - Rs) ^ 2 * gs ^ 2 * bs ^ 2 / (π * t * cc)) :
    deriv (fun Rs ↦ 4 * (1 - Rs) ^ 2 * gs ^ 2 * bs ^ 2 / (π * t * cc)) Rs / ksym = (-2) / (1 - Rs) := by
  subst eksym
  have hder : HasDerivAt (fun Rs ↦ 4 * (1 - Rs) ^ 2 * gs ^ 2 * bs ^ 2 / (π * t * cc)) _ Rs :=
    ((((((hasDerivAt_id' _).const_sub 1).fun_pow 2).const_mul 4).mul_const (gs ^ 2)).mul_const (bs ^ 2)).div_const (π * t * cc)
  rw [hder.deriv]
  field_simp
  ring

/-- With t, Rs, bs and gs fixed, the derivative of the inferred conductivity with respect to the heat capacity per volume cc, divided by the conductivity, is −1/cc. -/
theorem conductivity_log_derivative_wrt_heat_capacity (t cc bs gs Rs ksym : ℝ) (ht : 0 < t) (hcc : 0 < cc) (hbs : 0 < bs) (hgs : 0 < gs)
    (hRs : 0 < Rs) (hne : ksym ≠ 0)
    (eksym : ksym = 4 * (1 - Rs) ^ 2 * gs ^ 2 * bs ^ 2 / (π * t * cc)) :
    deriv (fun cc ↦ 4 * (1 - Rs) ^ 2 * gs ^ 2 * bs ^ 2 / (π * t * cc)) cc / ksym = (-1) / cc := by
  subst eksym
  have hder : HasDerivAt (fun cc ↦ 4 * (1 - Rs) ^ 2 * gs ^ 2 * bs ^ 2 / (π * t * cc)) _ cc :=
    (hasDerivAt_const _ (4 * (1 - Rs) ^ 2 * gs ^ 2 * bs ^ 2)).fun_div ((hasDerivAt_id' _).const_mul (π * t)) (by positivity)
  rw [hder.deriv]
  grind

/-- For a positive threshold ratio Qs ≠ 4, the derivative of the surface resistance parameter ε = 2(Qs − 2)/(4 − Qs) with respect to Qs is 4/(4 − Qs)². -/
theorem resistance_parameter_derivative_wrt_threshold_ratio (Qs : ℝ) (hQs : 0 < Qs) (hne : 4 - Qs ≠ 0) (hne1 : (4 - Qs) ^ 2 ≠ 0) :
    deriv (fun Qs ↦ 2 * (Qs - 2) / (4 - Qs)) Qs = 4 / (4 - Qs) ^ 2 := by
  have hder : HasDerivAt (fun Qs ↦ 2 * (Qs - 2) / (4 - Qs)) _ Qs :=
    (((hasDerivAt_id' _).sub_const 2).const_mul 2).fun_div ((hasDerivAt_id' _).const_sub 4) hne
  rw [hder.deriv]
  ring

end SensitivityCoefficientsForConductivityAndSurface
